import Mathlib

/-!
# Pauling charges and protonation of hydroxyls on an oxide surface

In an ionic oxide, a cation shares its charge zs (in elementary charges) equally among cs oxygen neighbours, giving Pauling bond strength zs/cs. Unequal bonds have strengths varying with length r as exp(−r/b) and summing to zs. Shortening the bond to a terminal hydroxyl by δ relative to the others gives it charge zs/(1 + (cs − 1)exp(−y)) − 1, with y = δ/b.

An isolated surface site in equilibrium with a proton reservoir is O, OH or OH₂, with field energy Uq²/2 at charge q and otherwise equal binding free energy per proton. Here K = exp(u/2), u = U/(k_BT), and y instead means μ − uh, where h is the hydroxyl's charge and μk_BT is the reservoir's chemical potential plus that binding free energy. The weights of O, OH and OH₂ are proportional to exp(−y), K and exp(y).
-/

open Real

namespace PaulingChargesAndProtonationOfHydroxyls

/-- Lowering a cation's coordination number from cs to cs − 1 raises the Pauling strength of each of its bonds by zs/(cs(cs − 1)). -/
theorem bond_strength_increase_on_lowering_coordination (zs cs : ℝ) (hzs : 0 < zs) (hcs : 0 < cs) (hne : cs - 1 ≠ 0) (hne1 : cs * (cs - 1) ≠ 0) :
    zs / (cs - 1) - zs / cs = zs / (cs * (cs - 1)) := by
  field_simp
  ring

/-- At equal bond lengths (y = 0), the derivative of a terminal hydroxyl's charge with respect to the scaled bond shortening y = δ/b is zs(cs − 1)/cs². -/
theorem terminal_hydroxyl_charge_slope_at_equal_bonds (zs cs : ℝ) (hzs : 0 < zs) (hcs : 0 < cs) (hne : 1 + (cs - 1) * exp (-0) ≠ 0) :
    deriv (fun y ↦ zs / (1 + (cs - 1) * exp (-y)) - 1) 0 = zs * (cs - 1) / cs ^ 2 := by
  have hder : HasDerivAt (fun y ↦ zs / (1 + (cs - 1) * exp (-y)) - 1) _ 0 :=
    ((hasDerivAt_const _ zs).fun_div (((hasDerivAt_id' _).fun_neg.exp.const_mul (cs - 1)).const_add 1) (by positivity)).sub_const 1
  rw [hder.deriv]
  simp
  ring

/-- The mean number of protons gained by a hydroxyl, f = 2 sinh y/(K + 2 cosh y), has derivative 2 cosh y/(K + 2 cosh y) − f² with respect to y = μ − uh. This expression is the variance of the site's proton number. -/
theorem titration_slope_eq_proton_number_variance (K y : ℝ) (hK : 0 < K) :
    deriv (fun y ↦ 2 * sinh y / (K + 2 * cosh y)) y = 2 * cosh y / (K + 2 * cosh y) - (2 * sinh y / (K + 2 * cosh y)) ^ 2 := by
  have hder : HasDerivAt (fun y ↦ 2 * sinh y / (K + 2 * cosh y)) _ y :=
    ((hasDerivAt_id' _).sinh.const_mul 2).fun_div (((hasDerivAt_id' _).cosh.const_mul 2).const_add K) (by positivity)
  rw [hder.deriv]
  field_simp

end PaulingChargesAndProtonationOfHydroxyls
